import Mathlib

/-!
# Strain energy of an isotropic elastic sheet

An isotropic elastic sheet is strained by small amounts along two perpendicular directions in its plane. Without shear in these axes, its elastic energy per area is C/2 times the sum of the squares of the two strains plus 2·s times their product. Here C is a stiffness and s is the Poisson ratio, taken as positive. The theorems concern this energy divided by C/2, called the reduced energy. In the first two theorems, e > 0 is the strain along the direction of a pull, and f in the first is the transverse strain. In the last theorem, e > 0 is the angle of a pure shear, which in axes turned by 45° is a strain e/2 along one axis and −e/2 along the other.
-/

open Real

namespace StrainEnergyOfAnIsotropicElastic

/-- The derivative of the reduced energy with respect to the transverse strain, at fixed strain e along the pull, is zero when the transverse strain is −s·e. -/
theorem deriv_reduced_energy_transverse_strain_eq_zero (e s : ℝ) (he : 0 < e) (hs : 0 < s) :
    deriv (fun f ↦ e ^ 2 + f ^ 2 + 2 * s * e * f) ((-s) * e) = 0 := by
  have hder : HasDerivAt (fun f ↦ e ^ 2 + f ^ 2 + 2 * s * e * f) _ ((-s) * e) :=
    (((hasDerivAt_id' _).fun_pow 2).const_add (e ^ 2)).fun_add ((hasDerivAt_id' _).const_mul (2 * s * e))
  rw [hder.deriv]
  ring

/-- For a strain e along the pull and a transverse strain −s·e, the reduced energy is (1 − s²)·e². -/
theorem reduced_energy_of_pull_with_transverse_contraction (e s : ℝ) (he : 0 < e) (hs : 0 < s) :
    e ^ 2 + ((-s) * e) ^ 2 + 2 * s * e * ((-s) * e) = (1 - s ^ 2) * e ^ 2 := by
  ring

/-- For the strains e/2 and −e/2 of a pure shear by the angle e, the reduced energy is (1 − s)/2 · e². -/
theorem reduced_energy_of_pure_shear (e s : ℝ) (he : 0 < e) (hs : 0 < s) :
    (e / 2) ^ 2 + ((-e) / 2) ^ 2 + 2 * s * (e / 2) * ((-e) / 2) = (1 - s) / 2 * e ^ 2 := by
  ring

end StrainEnergyOfAnIsotropicElastic
